import Mathlib

/-!
# Quadrupole coupling of a nuclear spin and its first-order NMR lines at high field

A nucleus of spin J ≥ 1 and quadrupole moment Q sits in a static electric field gradient from external charges, with largest-magnitude principal component V_ZZ. The quadrupolar Hamiltonian has the prefactor eQV_ZZ/(4J(2J−1)), and the quadrupole frequency is ν_Q = 3C_Q/(2J(2J−1)), where C_Q = eQV_ZZ/h. In a strong magnetic field, to first order, the level with magnetic quantum number u has energy E(u)/h = −p1·u + (p2/6)(3u² − J(J+1)). Here p1 is the Larmor frequency ν_L, and p2 = ν_Q·f, where f = V_zz/V_ZZ and V_zz is the gradient component along the field. The line between the levels with magnetic quantum numbers m and m−1 has strength proportional to J(J+1) − m(m−1). The theorems are algebraic identities in real variables with J > 0.
-/

open Real

namespace QuadrupoleCouplingOfANuclearSpin

/-- The expression 3m² − J(J+1), the diagonal element of the rank-2 spin operator 3I_z² − J(J+1), equals J(2J−1) at m = J. -/
theorem stretched_state_quadrupole_factor (J : ℝ) (hJ : 0 < J) :
    3 * J ^ 2 - J * (J + 1) = J * (2 * J - 1) := by
  ring

/-- For nonzero denominators, the Hamiltonian prefactor 1/(4J(2J−1)) is one sixth of 3/(2J(2J−1)), which is hν_Q. Both are expressed in units of eQV_ZZ. -/
theorem hamiltonian_prefactor_eq_sixth_of_quadrupole_frequency (J : ℝ) (hJ : 0 < J) (hne : 4 * J * (2 * J - 1) ≠ 0) (hne1 : 2 * J * (2 * J - 1) ≠ 0) :
    1 / (4 * J * (2 * J - 1)) = 3 / (2 * J * (2 * J - 1)) / 6 := by
  field_simp
  ring

/-- For positive p1 = ν_L and p2 = ν_Q·f, the first-order energies give the line between levels u and u−1 the frequency (E(u−1) − E(u))/h = p1 − (u − 1/2)·p2. -/
theorem first_order_line_frequency (u J p1 p2 : ℝ) (hJ : 0 < J) (hp1 : 0 < p1) (hp2 : 0 < p2) :
    (-p1) * (u - 1) + p2 / 6 * (3 * (u - 1) ^ 2 - J * (J + 1)) - ((-p1) * u + p2 / 6 * (3 * u ^ 2 - J * (J + 1))) = p1 - (u - 1 / 2) * p2 := by
  ring

/-- The line strength factor J(J+1) − m(m−1) is unchanged when m is replaced by 1 − m. -/
theorem line_strength_invariant_under_reflection (J m : ℝ) (hJ : 0 < J) :
    J * (J + 1) - (1 - m) * (-m) = J * (J + 1) - m * (m - 1) := by
  ring

end QuadrupoleCouplingOfANuclearSpin
